import Mathlib

/-!
# Smooth switch and cutoff parameter in the Langreth–Mehl functional

In atomic units, the Langreth–Mehl gradient correction to the exchange-correlation energy is a∫G(2e^(−F) − 7/9)d³r, with constant a, fixed electron density n, G = |∇n|²/n^(4/3) and F = (9π)^(1/6) f|∇n|/n^(7/6). It assumes that the correlation gradient spectrum, exponential in the wave vector k, is removed sharply below k_c = f|∇n|/n, retaining the fraction e^(−F). A smooth switch whose derivative is a gamma distribution in k/k_c, with mean 1 and variance σ², retains Φ = (1 + σ²F)^(−1/σ²) instead.

In the first theorem, Fs is F and u is σ², the variance of the dimensionless ratio k/k_c, so Fs − log(1 + u·Fs)/u is ln(Φ/e^(−F)). In the second theorem, fq is the cutoff parameter f and u is instead F/f = (9π)^(1/6)|∇n|/n^(7/6), so fq·u is F.
-/

open Real

namespace SmoothSwitchAndCutoffParameterIn

/-- For σ² > 0 and F > 0, the logarithm of the ratio of the fractions retained by the gamma switch and by the sharp cutoff, F − ln(1 + σ²F)/σ², has the derivative σ²F/(1 + σ²F) with respect to F. -/
theorem deriv_log_ratio_of_gamma_switch_to_sharp_cutoff_fraction (u Fs : ℝ) (hu : 0 < u) (hFs : 0 < Fs) :
    deriv (fun Fs ↦ Fs - log (1 + u * Fs) / u) Fs = u * Fs / (1 + u * Fs) := by
  have hder : HasDerivAt (fun Fs ↦ Fs - log (1 + u * Fs) / u) _ Fs :=
    (hasDerivAt_id' _).fun_sub (((((hasDerivAt_id' _).const_mul u).const_add 1).log (by positivity)).div_const u)
  rw [hder.deriv]
  field_simp
  ring

/-- For f > 0 and fixed F/f > 0, the factor 2e^(−F) − 7/9 in the Langreth–Mehl integrand has the derivative −2F·e^(−F)/f with respect to the cutoff parameter f. -/
theorem deriv_langreth_mehl_factor_wrt_cutoff_parameter (u fq : ℝ) (hu : 0 < u) (hfq : 0 < fq) :
    deriv (fun fq ↦ 2 * exp ((-fq) * u) - 7 / 9) fq = (-2) * (fq * u) * exp ((-fq) * u) / fq := by
  have hder : HasDerivAt (fun fq ↦ 2 * exp ((-fq) * u) - 7 / 9) _ fq :=
    (((hasDerivAt_id' _).fun_neg.mul_const u).exp.const_mul 2).sub_const (7 / 9)
  rw [hder.deriv]
  field_simp

end SmoothSwitchAndCutoffParameterIn
